import Mathlib

/-!
# Blocked length in a gas-loaded heat pipe: derivatives with respect to temperature

A closed heat pipe holds a fixed amount of non-condensable ideal gas, which collects behind a flat front at the condenser end. The total pressure is uniform. Vapour at temperature tv fills the pipe before the front; gas and saturated vapour at temperature tg share the blocked zone behind it. The saturation pressure at temperature T is pa · exp(−b/T), where b is the molar enthalpy of vaporisation, taken as constant, divided by the molar gas constant, and pa is the constant pressure prefactor. Its values at tv and tg are pv and pc, so pv − pc is the partial pressure of the gas. The coefficient cn is the amount of gas in moles times the molar gas constant, divided by the cross-section of the vapour core. Ls = cn · tg / (pv − pc) is the length of the blocked zone.
-/

open Real

namespace BlockedLengthInAGasLoaded

/-- At fixed tg, the derivative of the blocked length with respect to the vapour temperature tv is −Ls times the slope of the saturation pressure at tv, divided by the gas partial pressure pv − pc. -/
theorem deriv_blocked_length_wrt_vapour_temperature (tv tg b pa cn pc pv Ls : ℝ) (htv : 0 < tv) (htg : 0 < tg) (hb : 0 < b) (hpa : 0 < pa)
    (hcn : 0 < cn) (hne : pv - pc ≠ 0)
    (hne1 : pa * exp ((-b) / tv) - pa * exp ((-b) / tg) ≠ 0)
    (epc : pc = pa * exp ((-b) / tg)) (epv : pv = pa * exp ((-b) / tv))
    (eLs : Ls = cn * tg / (pv - pc)) :
    deriv (fun tv ↦ cn * tg / (pa * exp ((-b) / tv) - pa * exp ((-b) / tg))) tv = (-Ls) * deriv (fun tv ↦ pa * exp ((-b) / tv)) tv / (pv - pc) := by
  subst eLs epv epc
  have hder1 : HasDerivAt (fun tv ↦ cn * tg / (pa * exp ((-b) / tv) - pa * exp ((-b) / tg))) _ tv :=
    (hasDerivAt_const _ (cn * tg)).fun_div ((((hasDerivAt_const _ (-b)).fun_div (hasDerivAt_id' _) (by positivity)).exp.const_mul pa).sub_const (pa * exp ((-b) / tg))) hne1
  have hder2 : HasDerivAt (fun tv ↦ pa * exp ((-b) / tv)) _ tv :=
    ((hasDerivAt_const _ (-b)).fun_div (hasDerivAt_id' _) (by positivity)).exp.const_mul pa
  rw [hder1.deriv, hder2.deriv]
  field_simp
  ring

/-- At fixed tv, the derivative of the blocked length with respect to the gas temperature tg is Ls times the sum of two terms: 1/tg, and the slope of the saturation pressure at tg divided by the gas partial pressure pv − pc. -/
theorem deriv_blocked_length_wrt_gas_temperature (tv tg b pa cn pc pv Ls : ℝ) (htv : 0 < tv) (htg : 0 < tg) (hb : 0 < b) (hpa : 0 < pa)
    (hcn : 0 < cn) (hne : pv - pc ≠ 0)
    (hne1 : pa * exp ((-b) / tv) - pa * exp ((-b) / tg) ≠ 0)
    (epc : pc = pa * exp ((-b) / tg)) (epv : pv = pa * exp ((-b) / tv))
    (eLs : Ls = cn * tg / (pv - pc)) :
    deriv (fun tg ↦ cn * tg / (pa * exp ((-b) / tv) - pa * exp ((-b) / tg))) tg = Ls * (1 / tg + deriv (fun tg ↦ pa * exp ((-b) / tg)) tg / (pv - pc)) := by
  subst eLs epv epc
  have hder1 : HasDerivAt (fun tg ↦ cn * tg / (pa * exp ((-b) / tv) - pa * exp ((-b) / tg))) _ tg :=
    ((hasDerivAt_id' _).const_mul cn).fun_div ((((hasDerivAt_const _ (-b)).fun_div (hasDerivAt_id' _) (by positivity)).exp.const_mul pa).const_sub (pa * exp ((-b) / tv))) hne1
  have hder2 : HasDerivAt (fun tg ↦ pa * exp ((-b) / tg)) _ tg :=
    ((hasDerivAt_const _ (-b)).fun_div (hasDerivAt_id' _) (by positivity)).exp.const_mul pa
  rw [hder1.deriv, hder2.deriv]
  grind

end BlockedLengthInAGasLoaded
